import Mathlib

/-!
# Algebraic steps in the McKinley–Feshbach correction to Coulomb scattering

A Dirac particle of speed β (ħ and light speed equal 1) scatters through angle θ in the potential −a/r of a fixed point nucleus. To first order in a, the spin-averaged cross section divided by Rutherford's is 1 − β²u² + πaβu(1−u), where u = sin(θ/2).

The helicity-flipping and helicity-keeping amplitudes are proportional to ΣnCₙ(Pₙ₋₁−Pₙ) and Σn²Cₙ(Pₙ₋₁+Pₙ), summed over n ≥ 1, with Legendre polynomials Pₙ of cos θ. Replacing the radial exponent √(n²−a²) by n gives Cₙ = Γ(n−ν)/Γ(n+1+ν), with ν = ia/β. In each sum, the Legendre polynomial of degree l then has the coefficient Γ(l−ν)/Γ(l+2+ν) times a polynomial in l and ν. The variable nu stands for ν. The theorems take l and nu as positive reals, whereas the physical ν is imaginary.
-/

open Real

namespace AlgebraicStepsInTheMckinleyFeshbach

/-- For positive real l and nu, the polynomial (l + 1)(l − nu) − l(l + 1 + nu), which appears in the Legendre coefficient of the helicity-flipping sum, equals −nu(2l + 1). -/
theorem helicity_flip_coefficient_polynomial_factors (nu l : ℝ) (hnu : 0 < nu) (hl : 0 < l) :
    (l + 1) * (l - nu) - l * (l + 1 + nu) = (-nu) * (2 * l + 1) := by
  ring

/-- For positive real l and nu, the polynomial (l + 1)²(l − nu) + l²(l + 1 + nu), which appears in the Legendre coefficient of the helicity-keeping sum, equals (2l + 1)[l(l + 1) − nu]. -/
theorem helicity_keep_coefficient_polynomial_factors (nu l : ℝ) (hnu : 0 < nu) (hl : 0 < l) :
    (l + 1) ^ 2 * (l - nu) + l ^ 2 * (l + 1 + nu) = (2 * l + 1) * (l * (l + 1) - nu) := by
  ring

/-- For positive u = sin(θ/2), the angular factor u(1 − u) of the McKinley–Feshbach correction equals 1/4 minus the square of u − 1/2. -/
theorem correction_angular_factor_completed_square (u : ℝ) (hu : 0 < u) :
    u * (1 - u) = 1 / 4 - (u - 1 / 2) ^ 2 := by
  ring

end AlgebraicStepsInTheMckinleyFeshbach
